import Mathlib

/-!
# Grain corners and boundary length in two dimensions

In a metal with columnar grains, grain boundaries can be treated as lines in a plane. A closed grain has n corners, where its sides meet the boundaries between its neighbours; n enters the theorems as a positive real number. The tangent turns by 2π in all around the grain, partly at the corners and partly along the curved sides. The first theorem takes every interior corner angle to be 2π/3. The second takes a regular grain with straight sides, where rad is the circumradius, the distance from the centre to each corner. From each corner one outer boundary runs radially to a fixed end at distance len from the centre. The total boundary length is then n · 2 · rad · sin(π/n) + n · (len − rad), the sides plus the outer boundaries.
-/

open Real

namespace GrainCornersAndBoundaryLengthIn

/-- For a grain with n corners of interior angle 2π/3, the turning left for the curved sides, 2π − n(π − 2π/3), equals (π/3)(6 − n). -/
theorem side_turning_for_corner_angle_two_pi_div_three (n : ℝ) (hn : 0 < n) :
    2 * π - n * (π - 2 * π / 3) = π / 3 * (6 - n) := by
  ring

/-- For the regular grain with straight sides and radial outer boundaries, minus the derivative of the total boundary length with respect to the circumradius, divided by the number of corners n, equals −(2 sin(π/n) − 1). -/
theorem neg_deriv_boundary_length_per_corner (n rad len : ℝ) (hn : 0 < n) (hrad : 0 < rad) (hlen : 0 < len) :
    (-deriv (fun rad ↦ n * 2 * rad * sin (π / n) + n * (len - rad)) rad) / n = -(2 * sin (π / n) - 1) := by
  have hder : HasDerivAt (fun rad ↦ n * 2 * rad * sin (π / n) + n * (len - rad)) _ rad :=
    (((hasDerivAt_id' _).const_mul (n * 2)).mul_const (sin (π / n))).fun_add (((hasDerivAt_id' _).const_sub len).const_mul n)
  rw [hder.deriv]
  field_simp
  ring

end GrainCornersAndBoundaryLengthIn
